import Mathlib

/-!
# Self-bias and sheath voltages in a symmetric capacitive discharge

A plasma between identical plane electrodes A (driven) and B (grounded) is fed through a large blocking capacitor by a periodic, zero-mean voltage V with mean square ms2. The gap voltage is U = V + et, where et is the self-bias. For the drive V = a·cos(y + th) + b·cos(2y), y is angular frequency times time, th the fundamental's phase, and t = y + th.

The model assumes uniform, constant density n of singly charged ions, a field-free bulk, and electron-free sheaths carrying only displacement current. The sheath widths sA (at A) and sm − sA (at B) have constant sum sm, and each reaches zero during the period. With Kc = e·n/ε₀ (e the elementary charge), a sheath of width s has voltage Kc·s²/2, bulk minus electrode potential. U is B's sheath voltage minus A's, and uh = Kc·sm²/2 is its maximum.
-/

open Real

namespace SelfBiasAndSheathVoltagesIn

/-- Written in the shifted variable t = y + th, a drive with phase th on the fundamental has phase zero on the fundamental and phase −2·th on the second harmonic. -/
theorem time_shift_moves_phase_to_second_harmonic (t th a b : ℝ) (ha : 0 < a) (hb : 0 < b) :
    a * cos (t - th + th) + b * cos (2 * (t - th)) = a * cos t + b * cos (2 * t - 2 * th) := by
  ring

/-- The sheath voltage at B minus that at A equals (Kc·sm²/2)·(1 − 2·sA/sm), which is linear in the sheath width sA. -/
theorem gap_voltage_linear_in_sheath_width (Kc sA sm : ℝ) (hKc : 0 < Kc) (hsA : 0 < sA) (hsm : 0 < sm) :
    Kc * (sm - sA) ^ 2 / 2 - Kc * sA ^ 2 / 2 = Kc * sm ^ 2 / 2 * (1 - 2 * sA / sm) := by
  field_simp
  ring

/-- The model's expression for the mean sheath voltage at B, ((uh + et)² + ms2)/(4·uh), minus that at A, ((uh − et)² + ms2)/(4·uh), equals the self-bias et. -/
theorem mean_sheath_voltages_differ_by_self_bias (et uh ms2 : ℝ) (huh : 0 < uh) (hms2 : 0 < ms2) :
    ((uh + et) ^ 2 + ms2) / (4 * uh) - ((uh - et) ^ 2 + ms2) / (4 * uh) = et := by
  field_simp
  ring

end SelfBiasAndSheathVoltagesIn
